import Mathlib

/-!
# Strain Splitting and Mobility in a Silicon (001) Inversion Layer

Electrons in a silicon (001) inversion layer occupy two valleys on the surface normal and four valleys on the in-plane cubic axes. Biaxial strain shifts the valleys linearly, and the film is free of stress along the normal. Xd and Xs are the deformation potentials Ξ_d (dilation) and Ξ_u (uniaxial), es is the in-plane strain ε_∥, positive for tension, and cs is the ratio C₁₂/C₁₁ of elastic constants, so the strain along the normal is −2·cs·es. M1 is the mass of a valley along its own axis and M2 the mass across it. r is the sheet density of electrons in the four in-plane valleys divided by that in the two normal valleys. For the mobilities, all valleys have the same relaxation time, which strain leaves unchanged, as it does the masses.
-/

open Real

namespace StrainSplittingAndMobilityInA

/-- The strain shift of the in-plane valleys minus that of the normal valleys is Ξ_u(1 + 2C₁₂/C₁₁)ε_∥. The dilation term cancels. -/
theorem strain_splitting_of_valley_groups (Xd Xs es cs : ℝ) (hXd : 0 < Xd) (hXs : 0 < Xs) (hes : 0 < es) (hcs : 0 < cs) :
    Xd * (2 * es - 2 * cs * es) + Xs * es - (Xd * (2 * es - 2 * cs * es) + Xs * ((-2) * cs * es)) = Xs * (1 + 2 * cs) * es := by
  ring

/-- The mobility of the layer, divided by that of the normal valleys, is 1 minus the fraction r/(1 + r) of electrons in the in-plane valleys times the relative mobility deficit of those valleys. -/
theorem relative_mobility_from_valley_populations (M1 M2 r : ℝ) (hM1 : 0 < M1) (hM2 : 0 < M2) (hr : 0 < r) :
    M2 * (1 / M2 + r * (1 / M1 + 1 / M2) / 2) / (1 + r) = 1 - r / (1 + r) * (1 - (1 + M2 / M1) / 2) := by
  field_simp
  ring

/-- If the in-plane valleys hold two thirds of the electrons without strain and none with strain, the mobility grows by the factor 3/(2 + M2/M1). -/
theorem mobility_gain_on_emptying_equally_filled_in_plane_valleys (M1 M2 : ℝ) (hM1 : 0 < M1) (hM2 : 0 < M2) (hne : 1 - (1 - (1 + M2 / M1) / 2) * 2 / 3 ≠ 0) :
    1 / (1 - (1 - (1 + M2 / M1) / 2) * 2 / 3) = 3 / (2 + M2 / M1) := by
  grind

end StrainSplittingAndMobilityInA
